import Mathlib

/-!
# Space charge and scaled current in a GaN buffer with filled traps

Electrons are injected into a GaN buffer of thickness L and permittivity k and carry a steady current through it. The buffer holds acceptor-like traps of density N, all filled, each with charge −q1. Free electrons move by drift alone, with constant mobility m, and there is no other charge. F is the gradient of the potential along the path from cathode to anode, and J is the magnitude of the current density. The theorems use the dimensionless field f = k·F/(q1·N·L) and the dimensionless current j = k·J/(m·q1²·N²·L). With F = 0 at the cathode, the field f is reached at the distance L·(f − j·log(1 + f/j)) from it. The symbol z stands for the ratio f/j.
-/

open Real

namespace SpaceChargeAndScaledCurrentIn

/-- The magnitude of the space charge density, q1·N from filled traps plus J/(m·F) from free electrons, equals q1·N·(1 + j/f) when J and F are expressed through j and f. -/
theorem space_charge_density_in_scaled_field_and_current (L N q1 k m f j : ℝ) (hL : 0 < L) (hN : 0 < N) (hq1 : 0 < q1) (hk : 0 < k) (hm : 0 < m)
    (hf : 0 < f) (hj : 0 < j) :
    q1 * N * (1 + j / f) = q1 * N + j * m * q1 ^ 2 * N ^ 2 * L / k / (m * q1 * N * L * f / k) := by
  field_simp

/-- At fixed field f, the derivative of the term j·log(1 + f/j) with respect to the current j is log(1 + f/j) − f/(f + j). -/
theorem deriv_log_term_wrt_current_at_fixed_field (f j : ℝ) (hf : 0 < f) (hj : 0 < j) :
    deriv (fun j ↦ j * log (1 + f / j)) j = log (1 + f / j) - f / (f + j) := by
  have hder : HasDerivAt (fun j ↦ j * log (1 + f / j)) _ j :=
    (hasDerivAt_id' _).fun_mul ((((hasDerivAt_const _ f).fun_div (hasDerivAt_id' _) (by positivity)).const_add 1).log (by positivity))
  rw [hder.deriv]
  field_simp
  ring

/-- The derivative of log(1 + z) − z/(1 + z) with respect to the field-to-current ratio z is z/(1 + z)², for positive z. -/
theorem deriv_log_difference_wrt_field_current_ratio (z : ℝ) (hz : 0 < z) :
    deriv (fun z ↦ log (1 + z) - z / (1 + z)) z = z / (1 + z) ^ 2 := by
  have hder : HasDerivAt (fun z ↦ log (1 + z) - z / (1 + z)) _ z :=
    (((hasDerivAt_id' _).const_add 1).log (by positivity)).fun_sub ((hasDerivAt_id' _).fun_div ((hasDerivAt_id' _).const_add 1) (by positivity))
  rw [hder.deriv]
  field_simp
  ring

end SpaceChargeAndScaledCurrentIn
